import Mathlib

/-!
# Rae's self-exchange correction to the Dirac exchange energy

N electrons doubly occupy plane waves in a periodic volume Vol, with density rho = N/Vol and Fermi wave number kF (Hartree atomic units). Sums over wave vectors become integrals over the Fermi sphere. Rae's correction represents self-exchange by the closest fraction 2/N of wave-vector pairs and removes them. A pair with separation q has exchange integral 4π/(Vol·q²), and x = q/(2kF). The overlap volume of two Fermi spheres displaced by q, divided by one sphere's volume, is w = 1 − 3x/2 + x³/2, and p = 24x²w is the fraction of pairs per unit x. Pairs with x < d are removed; their fraction is Pd = 8d³ − 9d⁴ + 2d⁶ = 2/N. The remaining exchange energy is the Dirac energy times gd = 1 − 8d/3 + 2d² − d⁴/3. These polynomial expressions are taken as hypotheses.
-/

open Real

namespace RaeSSelfExchangeCorrectionTo

/-- The volume per unit x of the shell at q = 2kF·x, namely 4πq²·2kF, multiplied by the overlap fraction w and divided by the Fermi sphere volume 4πkF³/3, equals the pair density p = 24x²w. -/
theorem pair_density_from_shell_volume_and_overlap (x kF w p : ℝ) (hx : 0 < x) (hkF : 0 < kF) (ew : w = 1 - 3 * x / 2 + x ^ 3 / 2)
    (ep : p = 24 * x ^ 2 * w) :
    4 * π * (2 * kF * x) ^ 2 * 2 * kF * w / (4 * π * kF ^ 3 / 3) = p := by
  subst ep ew
  field_simp
  ring

/-- One eighth of the fraction Pd of removed pairs equals d³(1 − 9d/8 + d³/4). -/
theorem removed_pair_fraction_over_eight_factored (d Pd : ℝ) (hd : 0 < d) (ePd : Pd = 8 * d ^ 3 - 9 * d ^ 4 + 2 * d ^ 6) :
    Pd / 8 = d ^ 3 * (1 - 9 * d / 8 + d ^ 3 / 4) := by
  subst ePd
  ring

/-- With N = rho·Vol, the product of the number of orbital pairs (N/2)², the exchange integral 4π/(Vol·4kF²x²) and the pair density p equals 6πN·rho·w/kF². -/
theorem exchange_integrand_proportional_to_overlap (x kF rho Vol w p : ℝ) (hx : 0 < x) (hkF : 0 < kF) (hrho : 0 < rho) (hVol : 0 < Vol)
    (ew : w = 1 - 3 * x / 2 + x ^ 3 / 2) (ep : p = 24 * x ^ 2 * w) :
    (rho * Vol / 2) ^ 2 * (4 * π / Vol) * p / (4 * kF ^ 2 * x ^ 2) = 6 * π * rho * Vol * rho * w / kF ^ 2 := by
  subst ep ew
  field_simp
  ring

/-- The factor gd that multiplies the Dirac energy equals (1 − d)³(3 + d)/3. -/
theorem exchange_correction_factor_factored (d gd : ℝ) (hd : 0 < d) (egd : gd = 1 - 8 * d / 3 + 2 * d ^ 2 - d ^ 4 / 3) :
    gd = (1 - d) ^ 3 * (3 + d) / 3 := by
  subst egd
  ring

/-- The overlap fraction w of the two displaced Fermi spheres equals (1 − x)²(2 + x)/2. -/
theorem fermi_sphere_overlap_factored (x w : ℝ) (hx : 0 < x) (ew : w = 1 - 3 * x / 2 + x ^ 3 / 2) :
    w = (1 - x) ^ 2 * (2 + x) / 2 := by
  subst ew
  ring

/-- With N = 2/Pd and nonzero denominators, the expression (9/2)·gd·N·d², which is the first-order amplification of a relative error from gd to N, equals 9·gd/(d(8 − 9d + 2d³)). -/
theorem error_amplification_in_terms_of_cutoff (d Pd gd : ℝ) (hd : 0 < d) (hne : Pd ≠ 0) (hne1 : d * (8 - 9 * d + 2 * d ^ 3) ≠ 0)
    (ePd : Pd = 8 * d ^ 3 - 9 * d ^ 4 + 2 * d ^ 6)
    (egd : gd = 1 - 8 * d / 3 + 2 * d ^ 2 - d ^ 4 / 3) :
    9 / 2 * gd * (2 / Pd) * d ^ 2 = 9 * gd / (d * (8 - 9 * d + 2 * d ^ 3)) := by
  subst egd ePd
  field_simp

end RaeSSelfExchangeCorrectionTo
